import Mathlib

/-!
# Electron concentration in an oxide with oxygen-vacancy and hydrogen donors

A neutral n-type oxide of In₂O₃ type is in equilibrium with O₂ and H₂ at independently set pressures. Its donors are doubly ionised oxygen vacancies V and singly ionised interstitial hydrogen H, both dilute, and the electrons are nondegenerate. The electron concentration is x; po and ph are the partial pressures of O₂ and H₂ divided by 1 bar. The mass-action constants are kv = [V]·x²·√po and kh = [H]²·x²/ph. Neutrality requires x = 2[V] + [H].

The coefficients are a = 2·kv/√po and b = √(kh·ph), so that 2[V] = a/x² and [H] = b/x. Neutrality then gives b = x² − a/x and a = x³ − b·x. These two expressions are differentiated with respect to x, the first at fixed a, the second at fixed b.
-/

open Real

namespace ElectronConcentrationInAnOxideWith

/-- The neutrality difference x − 2[V] − [H], with both donor concentrations expressed by mass action, becomes the cubic x³ − √(kh·ph)·x − 2·kv/√po when multiplied by x². -/
theorem neutrality_mul_sq_eq_cubic (x kv kh po ph : ℝ) (hx : 0 < x) (hkv : 0 < kv) (hkh : 0 < kh) (hpo : 0 < po)
    (hph : 0 < ph) :
    x ^ 2 * (x - 2 * kv / (x ^ 2 * √po) - √(kh * ph) / x) = x ^ 3 - √(kh * ph) * x - 2 * kv / √po := by
  field_simp
  ring

/-- With b = x² − a/x, the exponent ∂ln x/∂ln ph at fixed oxygen pressure, written as b/(2x·db/dx), equals h/(2(3 − h)). Here h = b/x² is the fraction of the electrons supplied by hydrogen. -/
theorem hydrogen_pressure_exponent_eq (x a : ℝ) (hx : 0 < x) (ha : 0 < a) (hne : 2 * x * deriv (fun x ↦ x ^ 2 - a / x) x ≠ 0)
    (hne1 : 2 * (3 - (x ^ 2 - a / x) / x ^ 2) ≠ 0) :
    (x ^ 2 - a / x) / (2 * x * deriv (fun x ↦ x ^ 2 - a / x) x) = (x ^ 2 - a / x) / x ^ 2 / (2 * (3 - (x ^ 2 - a / x) / x ^ 2)) := by
  have hder : HasDerivAt (fun x ↦ x ^ 2 - a / x) _ x :=
    ((hasDerivAt_id' _).fun_pow 2).fun_sub ((hasDerivAt_const _ a).fun_div (hasDerivAt_id' _) (by positivity))
  rw [hder.deriv]
  field_simp
  ring

/-- With a = x³ − b·x, the exponent ∂ln x/∂ln po at fixed hydrogen pressure, written as −a/(2x·da/dx), equals −(1 − h)/(2(3 − h)). Here h = b/x² is the fraction of the electrons supplied by hydrogen. -/
theorem oxygen_pressure_exponent_eq (x b : ℝ) (hx : 0 < x) (hb : 0 < b) (hne : 2 * x * deriv (fun x ↦ x ^ 3 - b * x) x ≠ 0)
    (hne1 : 2 * (3 - b / x ^ 2) ≠ 0) :
    (-(x ^ 3 - b * x)) / (2 * x * deriv (fun x ↦ x ^ 3 - b * x) x) = (-(1 - b / x ^ 2)) / (2 * (3 - b / x ^ 2)) := by
  have hder : HasDerivAt (fun x ↦ x ^ 3 - b * x) _ x :=
    ((hasDerivAt_id' _).fun_pow 3).fun_sub ((hasDerivAt_id' _).const_mul b)
  rw [hder.deriv]
  field_simp
  ring

end ElectronConcentrationInAnOxideWith
